import Mathlib

/-!
# Metal cross-section of a slotted damascene line

A straight metal line of total width W lies in a trench of depth h. Lengthwise insulating slots, each of width g, divide it into n equal strips of width w. The outer edges of the line are strip edges, so there are n − 1 slots and w = (W + g)/n − g. Polishing leaves the metal of each strip recessed below the trench top by kw on average, where k is a dimensionless constant. The metal cross-section of one strip is therefore w(h − kw), and that of the line is n times as large. The effective thickness w(h − kw)/(w + g) is the metal cross-section of a strip per unit of pitch w + g. The number n is treated as a positive real number.
-/

open Real

namespace MetalCrossSectionOfASlotted

/-- The derivative of the effective thickness with respect to the strip width w, at fixed g, h and k, is (gh − 2kgw − kw²)/(w + g)². -/
theorem deriv_effective_thickness_wrt_strip_width (w g h k : ℝ) (hw : 0 < w) (hg : 0 < g) (hh : 0 < h) (hk : 0 < k) :
    deriv (fun w ↦ w * (h - k * w) / (w + g)) w = (g * h - 2 * k * g * w - k * w ^ 2) / (w + g) ^ 2 := by
  have hder : HasDerivAt (fun w ↦ w * (h - k * w) / (w + g)) _ w :=
    ((hasDerivAt_id' _).fun_mul (((hasDerivAt_id' _).const_mul k).const_sub h)).fun_div ((hasDerivAt_id' _).add_const g) (by positivity)
  rw [hder.deriv]
  ring

/-- The total metal cross-section of a line with n strips equals (W + g)(h + 2kg) − k(W + g)²/n − g(h + kg)n. -/
theorem metal_area_in_terms_of_strip_number (W g h k n : ℝ) (hW : 0 < W) (hg : 0 < g) (hh : 0 < h) (hk : 0 < k) (hn : 0 < n) :
    n * ((W + g) / n - g) * (h - k * ((W + g) / n - g)) = (W + g) * (h + 2 * k * g) - k * (W + g) ^ 2 / n - g * (h + k * g) * n := by
  field_simp
  ring

/-- Going from n to n + 1 strips at fixed line width and slot width changes the total metal cross-section by k(W + g)²/(n(n + 1)) − g(h + kg). -/
theorem metal_area_change_on_adding_one_strip (W g h k n : ℝ) (hW : 0 < W) (hg : 0 < g) (hh : 0 < h) (hk : 0 < k) (hn : 0 < n) :
    (n + 1) * ((W + g) / (n + 1) - g) * (h - k * ((W + g) / (n + 1) - g)) - n * ((W + g) / n - g) * (h - k * ((W + g) / n - g)) = k * (W + g) ^ 2 / (n * (n + 1)) - g * (h + k * g) := by
  field_simp
  ring

/-- At fixed line width and number of strips, the derivative of the total metal cross-section with respect to the slot width g is −(n − 1)(h − 2kw), where w = (W + g)/n − g is the strip width. -/
theorem deriv_metal_area_wrt_slot_width (W g h k n : ℝ) (hW : 0 < W) (hg : 0 < g) (hh : 0 < h) (hk : 0 < k) (hn : 0 < n) :
    deriv (fun g ↦ n * ((W + g) / n - g) * (h - k * ((W + g) / n - g))) g = (-(n - 1)) * (h - 2 * k * ((W + g) / n - g)) := by
  have hder : HasDerivAt (fun g ↦ n * ((W + g) / n - g) * (h - k * ((W + g) / n - g))) _ g :=
    (((((hasDerivAt_id' _).const_add W).div_const n).fun_sub (hasDerivAt_id' _)).const_mul n).fun_mul ((((((hasDerivAt_id' _).const_add W).div_const n).fun_sub (hasDerivAt_id' _)).const_mul k).const_sub h)
  rw [hder.deriv]
  field_simp
  ring

end MetalCrossSectionOfASlotted
